import Mathlib

/-!
# Hole traps in a gate dielectric: equilibrium occupation and charging kinetics

Hole traps lie at depth x in a p-channel transistor's gate dielectric, in a uniform field F pointing towards the gate. Each is neutral or holds one hole, and they interact only through the mean field. In equilibrium with the channel (Fermi level E_F, temperature T), a trap with zero-field electron level E holds a hole with probability f(u) = 1/(1+exp(−u)). Here u = (E+qFx−E_F)/(kT), q is the elementary charge and k is Boltzmann's constant.

For two traps with levels μ±σ, put s0 = σ/(kT) and y = exp((μ+qFx−E_F)/(kT)). Their partition function is Z = 1+2·cosh(s0)·y+y².

A trap that captures holes at the constant rate kc and emits them at the constant rate ke has an occupation n obeying dn/dt = kc·(1−n)−ke·n. The time t is written tt, and n0 is the initial occupation.
-/

open Real

namespace HoleTrapsInAGateDielectric

/-- For u > 0, the derivative of the equilibrium hole occupation f with respect to u equals f(u)·(1 − f(u)). -/
theorem occupation_deriv_eq_occupation_mul_vacancy (u : ℝ) (hu : 0 < u) :
    deriv (fun u ↦ 1 / (1 + exp (-u))) u = 1 / (1 + exp (-u)) * (1 - 1 / (1 + exp (-u))) := by
  have hder : HasDerivAt (fun u ↦ 1 / (1 + exp (-u))) _ u :=
    (hasDerivAt_const _ 1).fun_div ((hasDerivAt_id' _).fun_neg.exp.const_add 1) (by positivity)
  rw [hder.deriv]
  field_simp
  ring

/-- For positive y and s0, the expression (y/2)·d(ln Z)/dy equals (y² + cosh(s0)·y)/Z, the mean hole occupation of the two traps. -/
theorem two_trap_mean_occupation_from_partition_function (y s0 : ℝ) (hy : 0 < y) (hs0 : 0 < s0) :
    y * deriv (fun y ↦ log (1 + 2 * cosh s0 * y + y ^ 2)) y / 2 = (y ^ 2 + cosh s0 * y) / (1 + 2 * cosh s0 * y + y ^ 2) := by
  have hder : HasDerivAt (fun y ↦ log (1 + 2 * cosh s0 * y + y ^ 2)) _ y :=
    ((((hasDerivAt_id' _).const_mul (2 * cosh s0)).const_add 1).fun_add ((hasDerivAt_id' _).fun_pow 2)).log (by positivity)
  rw [hder.deriv]
  ring

/-- For positive u and ke, if the capture rate is kc = ke·exp(u), the stationary occupation kc/(kc + ke) equals the equilibrium occupation f(u). -/
theorem stationary_occupation_eq_equilibrium_of_rate_ratio (u ke : ℝ) (hu : 0 < u) (hke : 0 < ke) :
    ke * exp u / (ke * exp u + ke) = 1 / (1 + exp (-u)) := by
  simp only [Real.exp_add, Real.exp_sub, Real.exp_neg]
  field_simp

/-- For positive rates, time and initial occupation, the function n(t) = kc/(kc + ke) + (n0 − kc/(kc + ke))·exp(−(kc + ke)·t) satisfies the rate equation dn/dt = kc − (kc + ke)·n. -/
theorem exponential_relaxation_solves_rate_equation (kc ke tt n0 : ℝ) (hkc : 0 < kc) (hke : 0 < ke) (htt : 0 < tt) (hn0 : 0 < n0) :
    deriv (fun tt ↦ kc / (kc + ke) + (n0 - kc / (kc + ke)) * exp ((-(kc + ke)) * tt)) tt = kc - (kc + ke) * (kc / (kc + ke) + (n0 - kc / (kc + ke)) * exp ((-(kc + ke)) * tt)) := by
  have hder : HasDerivAt (fun tt ↦ kc / (kc + ke) + (n0 - kc / (kc + ke)) * exp ((-(kc + ke)) * tt)) _ tt :=
    (((hasDerivAt_id' _).const_mul (-(kc + ke))).exp.const_mul (n0 - kc / (kc + ke))).const_add (kc / (kc + ke))
  rw [hder.deriv]
  field_simp
  ring

end HoleTrapsInAGateDielectric
